import Mathlib

/-!
# The Hartree function Yᵏ: small-radius coefficient and the hydrogenic 2s–2p pair

In atomic units, let ρ be the product of two radial functions P (r times the radial wavefunction), L the sum of their angular momenta, and k ≤ L a multipole rank. The Hartree function is

Yᵏ(r) = ∫₀ʳ (s/r)ᵏ ρ(s) ds + ∫ᵣ^∞ (r/s)ᵏ⁺¹ ρ(s) ds.

If ρ ≈ c r^(L+2) near the origin, the inner and outer integrals contribute c/(L+k+3) and −c/(L+2−k) to the coefficient of r^(L+3).

For k = 1, y3 and y4 are the Hartree functions of the sources ρ = Q xⁿ exp(−x) with n = 3 and 4, where x = Qr; their closed forms are taken as premises. The hydrogenic 2s and 2p orbitals of nuclear charge Q have ρ = Q(2x³ − x⁴) exp(−x)/(8√3). By linearity their Hartree function Y¹, written yH, is (2·y3 − y4)/(8√3), also taken as a premise.
-/

open Real

namespace TheHartreeFunctionYSmallRadius

/-- For L > 0 and nonzero denominators, the inner and outer coefficients of c r^(L+3), namely 1/(L+k+3) and −1/(L+2−k), add up to −(2k+1)/[(L+k+3)(L+2−k)]. -/
theorem inner_and_outer_small_radius_coefficients_combine (k L : ℝ) (hL : 0 < L) (hne : L + k + 3 ≠ 0) (hne1 : L + 2 - k ≠ 0)
    (hne2 : (L + k + 3) * (L + 2 - k) ≠ 0) :
    1 / (L + k + 3) - 1 / (L + 2 - k) = (-(2 * k + 1)) / ((L + k + 3) * (L + 2 - k)) := by
  field_simp
  ring

/-- For x > 0, given the closed forms of y3 and y4, the hydrogenic 2s–2p combination yH = (2·y3 − y4)/(8√3) equals (√3/8)[(x³ + 4x² + 12x + 24 + 24/x) exp(−x) − 24/x]. -/
theorem hydrogenic_2s_2p_hartree_function_closed_form (x y3 y4 yH : ℝ) (hx : 0 < x)
    (ey3 : y3 = 24 / x - (3 * x ^ 2 + 12 * x + 24 + 24 / x) * exp (-x))
    (ey4 : y4 = 120 / x - (3 * x ^ 3 + 18 * x ^ 2 + 60 * x + 120 + 120 / x) * exp (-x))
    (eyH : yH = (2 * y3 - y4) / (8 * √3)) :
    yH = √3 / 8 * ((x ^ 3 + 4 * x ^ 2 + 12 * x + 24 + 24 / x) * exp (-x) - 24 / x) := by
  subst eyH ey4 ey3
  field_simp
  rw [Real.sq_sqrt (by positivity)]
  ring

end TheHartreeFunctionYSmallRadius
